# An isomorphism of space groups that matches their translations is an affine change of coordinates

Before I compare the symmetry operations of a relaxed crystal structure with a tabulated list, I transform them to the table's basis and origin. Both lists refer to primitive cells, so the lattice translations are the integer vectors in each. I rely on the following claim: if the two groups are isomorphic, with translations corresponding to translations, then one integer change of basis and one origin shift carry every operation to its partner. Can this be made rigorous, with a proof that Lean checks?

## The lattice gives the matrix, and an average over the point group gives the shift

Yes. Write an operation as \(g=(R_g,t_g)\), acting by \(x\mapsto R_gx+t_g\), so that \(gh=(R_gR_h,\;R_gt_h+t_g)\). Let \(T(v)=(1,v)\), let \(\varphi:G\to H\) be the isomorphism, and write \(\varphi(g)=(R'_g,t'_g)\).

**The matrix.** For \(z\in\mathbb Z^n\), \(\varphi(T(z))\) is a translation in \(H\), say \(T(f(z))\) with \(f(z)\in\mathbb Z^n\). Since \(T(z+w)=T(z)T(w)\), \(f\) is additive, so \(f(z)=Pz\) for an integer matrix \(P\). The same argument for \(\varphi^{-1}\) gives an integer matrix \(Q\) with \(PQ=1\), hence also \(QP=1\).

**The linear parts.** From \(gT(v)=(R_g,R_gv+t_g)=T(R_gv)g\) follows \(gT(v)g^{-1}=T(R_gv)\). For integer \(z\) this conjugate lies in \(G\), so \(R_gz\) is an integer vector. Applying \(\varphi\) gives
\[
T(PR_gz)=\varphi(g)T(Pz)\varphi(g)^{-1}=T(R'_gPz).
\]
Taking the basis vectors for \(z\) yields \(R'_gP=PR_g\).

**The shift.** Define the mismatch \(c(g)=t'_g-Pt_g\). Then
\[
c(gh)=R'_gt'_h+t'_g-PR_gt_h-Pt_g=R'_gc(h)+c(g).
\]
If \(R_g=R_h\), then \(g=T(z)h\) with \(z=t_g-t_h\). Here \(T(z)=gh^{-1}\) is in \(G\), so \(z\) is an integer vector. Both \(t'_g\) and \(Pt_g\) exceed their values for \(h\) by \(Pz\), so \(c(g)=c(h)\): the mismatch depends only on the linear part.

Let \(K\) be the point group of \(G\), with \(N\) elements. Choose \(g_k\in G\) with linear part \(k\) for each \(k\in K\), and put \(S=\sum_k c(g_k)\). The linear parts \(R_gk\) of the products \(gg_k\) run once through \(K\), hence
\[
S=\sum_k c(gg_k)=R'_gS+N\,c(g).
\]
With \(s=S/N\), this reads \(c(g)=s-R'_gs\).

**The conjugation.** The two products to compare are
\[
(P,s)\,g=(PR_g,\;Pt_g+s),\qquad
\varphi(g)\,(P,s)=(R'_gP,\;R'_gs+t'_g).
\]
They agree by the two preceding results, so \(\varphi(g)=(P,s)\,g\,(P,s)^{-1}\).

**The remaining freedom.** Suppose \(a=(A,u)\) and \(b=(B,v)\) conjugate \(G\) identically. On translations this gives \(Az=Bz\) for all integer \(z\), so \(A=B\). For \(k=aga^{-1}\) with linear part \(M\), the equations \(ka=ag\) and \(kb=bg\) give
\[
Mu+t_k=At_g+u,\qquad Mv+t_k=At_g+v.
\]
Their difference is \(M(u-v)=u-v\). Conversely, this condition and the first equation imply the second. If every operation is to keep its partner, the origin can therefore move only along directions that every linear part of the conjugated group fixes.

### What the Lean statement assumes

`Seitz n` is an operation with an invertible real linear part `rot` and a real vector `trans`. `HasIntegerLattice G` says that the pure translations in `G` are exactly the integer vectors, which stands for an ideal infinite crystal described in a primitive basis. The point group is `G.map rotHom`, and only that of `G` is assumed finite; the relation \(R'_g=PR_gP^{-1}\) carries finiteness over to `H`.

The hypothesis `hφ` says that `g` is a translation if and only if `φ g` is. Bieberbach's theorem on isomorphic space groups derives this matching from the abstract isomorphism, whereas here it is assumed.

In the conclusion, `P : (Mat n ℤ)ˣ` is an integer matrix with integer inverse, and `toReal P` is its real form. The pair acts on coordinates as \(x\mapsto Px+s\); if the basis vectors are written as the columns of a matrix, the new basis is the old one multiplied on the right by \(P^{-1}\). The determinant of \(P\) may be \(-1\), so handedness need not be preserved.

```lean
import Mathlib

open Matrix

namespace BieberbachRigidity

noncomputable section

/-- Square matrices of size `n` with entries in `R`. -/
abbrev Mat (n : ℕ) (R : Type) := Matrix (Fin n) (Fin n) R

/-- A real Seitz operation `x ↦ rot x + trans`, with invertible linear part. -/
@[ext] structure Seitz (n : ℕ) where
  /-- the linear part -/
  rot : (Mat n ℝ)ˣ
  /-- the translation part -/
  trans : Fin n → ℝ

variable {n : ℕ}

instance : Mul (Seitz n) := ⟨fun a b => ⟨a.rot * b.rot, a.rot.val *ᵥ b.trans + a.trans⟩⟩

instance : One (Seitz n) := ⟨⟨1, 0⟩⟩

instance : Inv (Seitz n) := ⟨fun a => ⟨a.rot⁻¹, -((a.rot⁻¹).val *ᵥ a.trans)⟩⟩

/-- Seitz operations form a group under composition. -/
instance : Group (Seitz n) where
  mul_assoc a b c := Seitz.ext (mul_assoc _ _ _) (by
    show (a.rot * b.rot).val *ᵥ c.trans + (a.rot.val *ᵥ b.trans + a.trans)
      = a.rot.val *ᵥ (b.rot.val *ᵥ c.trans + b.trans) + a.trans
    rw [Units.val_mul, mulVec_add, mulVec_mulVec, add_assoc])
  one_mul a := Seitz.ext (one_mul _) (by
    show (1 : Mat n ℝ) *ᵥ a.trans + 0 = a.trans
    rw [one_mulVec, add_zero])
  mul_one a := Seitz.ext (mul_one _) (by
    show a.rot.val *ᵥ 0 + a.trans = a.trans
    rw [mulVec_zero, zero_add])
  inv_mul_cancel a := Seitz.ext (inv_mul_cancel _) (add_neg_cancel _)

/-- The homomorphism sending a Seitz operation to its linear part. -/
def rotHom : Seitz n →* (Mat n ℝ)ˣ where
  toFun := Seitz.rot
  map_one' := rfl
  map_mul' _ _ := rfl

/-- The pure translation by `t`. -/
def T (t : Fin n → ℝ) : Seitz n := ⟨1, t⟩

/-- An integer vector regarded as a real vector. -/
def intVec (z : Fin n → ℤ) : Fin n → ℝ := fun i => (z i : ℝ)

/-- The pure translations in `G` are exactly those by integer vectors. -/
def HasIntegerLattice (G : Subgroup (Seitz n)) : Prop :=
  ∀ t, T t ∈ G ↔ ∃ z, t = intVec z

/-- An integer matrix with integer inverse, regarded as an invertible real matrix. -/
def toReal (P : (Mat n ℤ)ˣ) : (Mat n ℝ)ˣ :=
  Units.map (Int.castRingHom ℝ).mapMatrix.toMonoidHom P

/-- Following an operation by a translation adds the translation vector. -/
theorem T_mul (a : Fin n → ℝ) (g : Seitz n) : T a * g = ⟨g.rot, g.trans + a⟩ :=
  Seitz.ext (one_mul _) (by
    show (1 : Mat n ℝ) *ᵥ g.trans + a = g.trans + a
    rw [one_mulVec])

/-- Conjugating a translation by a Seitz operation applies the linear part to its vector. -/
theorem conj_translation (a : Seitz n) (t : Fin n → ℝ) :
    a * T t * a⁻¹ = T (a.rot.val *ᵥ t) := by
  rw [mul_inv_eq_iff_eq_mul, T_mul]
  exact Seitz.ext (mul_one _) (add_comm _ _)

/-- The real form of an integer matrix acts on integer vectors as the integer matrix does. -/
theorem toReal_mulVec (P : (Mat n ℤ)ˣ) (z : Fin n → ℤ) :
    (toReal P).val *ᵥ intVec z = intVec (P.val *ᵥ z) := by
  funext i
  show ∑ j, ((P.val i j : ℤ) : ℝ) * (z j : ℝ) = ((∑ j, P.val i j * z j : ℤ) : ℝ)
  simp

/-- Two real matrices that agree on all integer vectors are equal. -/
theorem eq_of_intVec {A B : Mat n ℝ} (h : ∀ z, A *ᵥ intVec z = B *ᵥ intVec z) : A = B := by
  ext i j
  have e : intVec (Pi.single j 1) = Pi.single j (1 : ℝ) := by
    funext k
    rcases eq_or_ne k j with rfl | hk
    · simp [intVec]
    · simp [intVec, hk]
  have h1 := congrFun (h (Pi.single j 1)) i
  rw [e] at h1
  simpa using h1

/-- A homomorphism carrying translations to translations acts on the integer lattice
by an integer matrix. -/
theorem lattice_matrix {G H : Subgroup (Seitz n)} (hG : HasIntegerLattice G)
    (hH : HasIntegerLattice H) (φ : G →* H)
    (hφ : ∀ g : G, (g : Seitz n).rot = 1 → (φ g : Seitz n).rot = 1) :
    ∃ P : Mat n ℤ, ∀ z (g : G), (g : Seitz n) = T (intVec z) →
      (φ g : Seitz n) = T (intVec (P *ᵥ z)) := by
  have lift : ∀ z, ∃ d : G, (d : Seitz n) = T (intVec z) :=
    fun z => ⟨⟨_, (hG _).2 ⟨z, rfl⟩⟩, rfl⟩
  choose d hd using lift
  have key : ∀ z, ∃ w, (φ (d z) : Seitz n) = T (intVec w) := by
    intro z
    have h1 : (φ (d z) : Seitz n).rot = 1 := hφ _ (by rw [hd]; rfl)
    have h2 : (φ (d z) : Seitz n) = T (φ (d z) : Seitz n).trans := Seitz.ext h1 rfl
    obtain ⟨w, hw⟩ := (hH (φ (d z) : Seitz n).trans).1 (by rw [← h2]; exact (φ (d z)).2)
    exact ⟨w, h2.trans (congrArg T hw)⟩
  choose f hf using key
  -- composition of translations is addition of vectors, so `f` is additive
  have hadd : ∀ z w, f (z + w) = f z + f w := by
    intro z w
    have e : d (z + w) = d z * d w := Subtype.ext (by
      rw [Subgroup.coe_mul, hd, hd, hd, T_mul]
      refine Seitz.ext rfl ?_
      funext i
      show ((z i + w i : ℤ) : ℝ) = (w i : ℝ) + (z i : ℝ)
      push_cast
      ring)
    have e1 : T (intVec (f (z + w))) = T (intVec (f z)) * T (intVec (f w)) := by
      rw [← hf (z + w), ← hf z, ← hf w, e, map_mul, Subgroup.coe_mul]
    rw [T_mul] at e1
    funext i
    have e2 : ((f (z + w) i : ℤ) : ℝ) = (f w i : ℝ) + (f z i : ℝ) :=
      congrFun (congrArg Seitz.trans e1) i
    have e3 : f (z + w) i = f w i + f z i := by exact_mod_cast e2
    rw [e3, Pi.add_apply, add_comm]
  refine ⟨LinearMap.toMatrix' (AddMonoidHom.mk' f hadd).toIntLinearMap, fun z g hg => ?_⟩
  have hm : LinearMap.toMatrix' (AddMonoidHom.mk' f hadd).toIntLinearMap *ᵥ z = f z := by
    rw [← Matrix.toLin'_apply, Matrix.toLin'_toMatrix']
    rfl
  have hgd : g = d z := Subtype.ext (hg.trans (hd z).symm)
  rw [hm, hgd, hf]

/-- A vector-valued cocycle that depends only on the image in a finite group is
produced by a single origin shift `s`. -/
theorem origin_shift {Γ K : Type*} [Group Γ] [Group K] [Finite K] (ρ : Γ →* K)
    (hρ : Function.Surjective ρ) (A : Γ → Mat n ℝ) (c : Γ → Fin n → ℝ)
    (hc : ∀ g h, c (g * h) = A g *ᵥ c h + c g) (hw : ∀ g h, ρ g = ρ h → c g = c h) :
    ∃ s, ∀ g, c g = s - A g *ᵥ s := by
  have := Fintype.ofFinite K
  choose σ hσ using hρ
  have hN : (Fintype.card K : ℝ) ≠ 0 := Nat.cast_ne_zero.2 Fintype.card_ne_zero
  obtain ⟨S, hS⟩ : ∃ S, S = ∑ k, c (σ k) := ⟨_, rfl⟩
  have key : ∀ g, S = A g *ᵥ S + (Fintype.card K : ℝ) • c g := by
    intro g
    have hs : A g *ᵥ S = ∑ k, A g *ᵥ c (σ k) := by
      rw [hS]
      exact map_sum (Matrix.mulVecLin (A g)) (fun k => c (σ k)) Finset.univ
    -- left multiplication permutes the finite group
    calc S = ∑ k, c (σ (ρ g * k)) := by
          rw [hS]
          exact (Equiv.sum_comp (Equiv.mulLeft (ρ g)) (fun k => c (σ k))).symm
      _ = ∑ k, (A g *ᵥ c (σ k) + c g) := Finset.sum_congr rfl fun k _ => by
          rw [← hc]
          exact hw _ _ (by rw [hσ, map_mul, hσ])
      _ = A g *ᵥ S + (Fintype.card K : ℝ) • c g := by
          rw [Finset.sum_add_distrib, Finset.sum_const, Finset.card_univ, hs,
            Nat.cast_smul_eq_nsmul]
  refine ⟨(Fintype.card K : ℝ)⁻¹ • S, fun g => ?_⟩
  rw [Matrix.mulVec_smul, ← smul_sub, eq_inv_smul_iff₀ hN, eq_sub_iff_add_eq, add_comm]
  exact (key g).symm

/-- An isomorphism of Seitz groups with integer translation lattices and finite point group that
matches translations with translations is conjugation by one affine operation `(P, s)`, where `P` is
an integer matrix with integer inverse. -/
theorem bieberbach_rigidity {G H : Subgroup (Seitz n)} [Finite (G.map rotHom)]
    (hG : HasIntegerLattice G) (hH : HasIntegerLattice H) (φ : G ≃* H)
    (hφ : ∀ g : G, (g : Seitz n).rot = 1 ↔ (φ g : Seitz n).rot = 1) :
    ∃ (P : (Mat n ℤ)ˣ) (s : Fin n → ℝ), ∀ g : G,
      (φ g : Seitz n) = ⟨toReal P, s⟩ * (g : Seitz n) * (⟨toReal P, s⟩ : Seitz n)⁻¹ := by
  have lift : ∀ z, ∃ d : G, (d : Seitz n) = T (intVec z) :=
    fun z => ⟨⟨_, (hG _).2 ⟨z, rfl⟩⟩, rfl⟩
  -- the lattice map is an integer matrix with integer inverse
  obtain ⟨U, hU⟩ : ∃ U : (Mat n ℤ)ˣ, ∀ z (g : G), (g : Seitz n) = T (intVec z) →
      (φ g : Seitz n) = T (intVec (U.val *ᵥ z)) := by
    obtain ⟨P, hP⟩ := lattice_matrix hG hH φ.toMonoidHom (fun g => (hφ g).1)
    obtain ⟨Q, hQ⟩ := lattice_matrix hH hG φ.symm.toMonoidHom
      (fun h hh => (hφ (φ.symm h)).2 (by rw [φ.apply_symm_apply]; exact hh))
    have hPQ : P * Q = 1 := by
      refine Matrix.toLin'.injective (LinearMap.ext fun z => ?_)
      rw [Matrix.toLin'_apply, Matrix.toLin'_apply, one_mulVec, ← mulVec_mulVec]
      have h1 : (φ (φ.symm ⟨T (intVec z), (hH _).2 ⟨z, rfl⟩⟩) : Seitz n)
          = T (intVec (P *ᵥ (Q *ᵥ z))) := hP _ _ (hQ z _ rfl)
      rw [φ.apply_symm_apply] at h1
      funext i
      have h2 : (z i : ℝ) = (((P *ᵥ (Q *ᵥ z)) i : ℤ) : ℝ) :=
        congrFun (congrArg Seitz.trans h1) i
      exact_mod_cast h2.symm
    exact ⟨⟨P, Q, hPQ, mul_eq_one_comm.1 hPQ⟩, hP⟩
  -- conjugated translations fix the new linear parts
  have hrot : ∀ g : G, (φ g : Seitz n).rot.val * (toReal U).val
      = (toReal U).val * (g : Seitz n).rot.val := by
    intro g
    refine eq_of_intVec fun z => ?_
    obtain ⟨w, hw⟩ := (hG ((g : Seitz n).rot.val *ᵥ intVec z)).1 (by
      rw [← conj_translation]
      exact G.mul_mem (G.mul_mem g.2 ((hG _).2 ⟨z, rfl⟩)) (G.inv_mem g.2))
    obtain ⟨a, ha⟩ := lift z
    have e : ((g * a * g⁻¹ : G) : Seitz n) = T (intVec w) := by
      rw [Subgroup.coe_mul, Subgroup.coe_mul, Subgroup.coe_inv, ha, conj_translation, hw]
    have e1 := hU w _ e
    rw [map_mul, map_mul, map_inv, Subgroup.coe_mul, Subgroup.coe_mul, Subgroup.coe_inv,
      hU z a ha, conj_translation] at e1
    rw [← mulVec_mulVec, ← mulVec_mulVec, hw, toReal_mulVec, toReal_mulVec]
    exact congrArg Seitz.trans e1
  -- the mismatch of translation parts is removed by an origin shift
  obtain ⟨s, hs⟩ : ∃ s, ∀ g : G, (φ g : Seitz n).trans - (toReal U).val *ᵥ (g : Seitz n).trans
      = s - (φ g : Seitz n).rot.val *ᵥ s := by
    refine origin_shift (rotHom.subgroupMap G) (rotHom.subgroupMap_surjective G)
      (fun g => (φ g : Seitz n).rot.val)
      (fun g => (φ g : Seitz n).trans - (toReal U).val *ᵥ (g : Seitz n).trans) ?_ ?_
    · intro g h
      have e1 : (φ (g * h) : Seitz n).trans
          = (φ g : Seitz n).rot.val *ᵥ (φ h : Seitz n).trans + (φ g : Seitz n).trans := by
        rw [map_mul]
        rfl
      have e2 : ((g * h : G) : Seitz n).trans
          = (g : Seitz n).rot.val *ᵥ (h : Seitz n).trans + (g : Seitz n).trans := rfl
      rw [e1, e2, mulVec_add, mulVec_sub, mulVec_mulVec, mulVec_mulVec, hrot]
      abel
    · intro g h hgh
      have hr : (g : Seitz n).rot = (h : Seitz n).rot := congrArg Subtype.val hgh
      have e : T ((g : Seitz n).trans - (h : Seitz n).trans) * (h : Seitz n) = g := by
        rw [T_mul]
        exact Seitz.ext hr.symm (add_sub_cancel _ _)
      obtain ⟨z, hz⟩ := (hG ((g : Seitz n).trans - (h : Seitz n).trans)).1 (by
        rw [eq_mul_inv_of_mul_eq e]
        exact G.mul_mem g.2 (G.inv_mem h.2))
      obtain ⟨a, ha⟩ := lift z
      have e2 : g = a * h := Subtype.ext (by rw [Subgroup.coe_mul, ha, ← hz, e])
      have e3 : (φ g : Seitz n).trans = (φ h : Seitz n).trans + intVec (U.val *ᵥ z) := by
        rw [e2, map_mul, Subgroup.coe_mul, hU z a ha, T_mul]
      have e4 : (toReal U).val *ᵥ (g : Seitz n).trans
          = (toReal U).val *ᵥ (h : Seitz n).trans + intVec (U.val *ᵥ z) := by
        rw [← toReal_mulVec, ← hz, mulVec_sub]
        abel
      rw [e3, e4]
      abel
  refine ⟨U, s, fun g => ?_⟩
  rw [eq_mul_inv_iff_mul_eq]
  refine Seitz.ext (Units.ext (hrot g)) ?_
  show (φ g : Seitz n).rot.val *ᵥ s + (φ g : Seitz n).trans
    = (toReal U).val *ᵥ (g : Seitz n).trans + s
  linear_combination hs g

/-- If the pure translations in `G` are exactly those by integer vectors, then two affine operations
conjugate `G` identically exactly when their linear parts agree and the difference of their shifts
is fixed by every linear part of the conjugated group. -/
theorem conjugator_unique {G : Subgroup (Seitz n)} (hG : HasIntegerLattice G) (a b : Seitz n) :
    (∀ g ∈ G, a * g * a⁻¹ = b * g * b⁻¹) ↔
      a.rot = b.rot ∧ ∀ g ∈ G,
        (a * g * a⁻¹).rot.val *ᵥ (a.trans - b.trans) = a.trans - b.trans := by
  have tr : ∀ k c g : Seitz n, k * c = c * g →
      k.rot.val *ᵥ c.trans + k.trans = c.rot.val *ᵥ g.trans + c.trans :=
    fun k c g h => congrArg Seitz.trans h
  constructor
  · intro h
    have hab : a.rot = b.rot := Units.ext (eq_of_intVec fun z => by
      have h1 := h (T (intVec z)) ((hG _).2 ⟨z, rfl⟩)
      rw [conj_translation, conj_translation] at h1
      exact congrArg Seitz.trans h1)
    refine ⟨hab, fun g hg => ?_⟩
    have h1 := tr (a * g * a⁻¹) a g (inv_mul_cancel_right _ _)
    have h2 := tr (a * g * a⁻¹) b g (by rw [h g hg]; exact inv_mul_cancel_right _ _)
    rw [← hab] at h2
    rw [mulVec_sub]
    linear_combination h1 - h2
  · rintro ⟨hab, hfix⟩ g hg
    have h0 : a * g * a⁻¹ * a = a * g := inv_mul_cancel_right _ _
    have h1 := tr (a * g * a⁻¹) a g h0
    have h2 := hfix g hg
    rw [mulVec_sub] at h2
    rw [eq_mul_inv_iff_mul_eq]
    refine Seitz.ext ?_ ?_
    · have h3 : (a * g * a⁻¹).rot * a.rot = a.rot * g.rot := congrArg Seitz.rot h0
      rw [hab] at h3
      exact h3
    · show (a * g * a⁻¹).rot.val *ᵥ b.trans + (a * g * a⁻¹).trans
        = b.rot.val *ᵥ g.trans + b.trans
      rw [← hab]
      linear_combination h1 - h2

end

end BieberbachRigidity
```

```lean
#print axioms BieberbachRigidity.bieberbach_rigidity
#print axioms BieberbachRigidity.conjugator_unique
```

```
'BieberbachRigidity.bieberbach_rigidity' depends on axioms: [propext, Classical.choice, Quot.sound]
'BieberbachRigidity.conjugator_unique' depends on axioms: [propext, Classical.choice, Quot.sound]
```

### How the code follows the derivation

`lattice_matrix` builds \(f\), proves it additive and converts it to a matrix. The main theorem applies it to `φ` and to `φ.symm`, and `hPQ` shows that the two matrices are inverse. `hrot` is \(R'_gP=PR_g\): it uses `conj_translation`, and `eq_of_intVec` reduces equality of real matrices to their action on integer vectors.

`origin_shift` is the averaging argument for any homomorphism onto a finite group. `Equiv.sum_comp` with `Equiv.mulLeft` reorders the sum over \(K\). The main theorem supplies its two conditions, the product rule for \(c\) and the dependence on the linear part alone, and then compares the two products componentwise. `conjugator_unique` proves both directions of the uniqueness criterion; `linear_combination` subtracts the displayed equations.

### An infinite point group, and Cartesian coordinates

Finiteness of the point group matters. In the plane, let \(A=\begin{pmatrix}1&1\\0&1\end{pmatrix}\) and let \(G=H\) consist of all \((A^k,z)\) with \(k\in\mathbb Z\), \(z\in\mathbb Z^2\). There is an automorphism that fixes every translation and sends \((A,0)\) to \((A,e_2)\), where \(e_2=(0,1)\). A conjugation with this effect would need \(P=1\) and \(s-As=e_2\), but the second component of \(s-As\) is always zero. This \(G\) is a mathematical example and not the symmetry group of a crystal: whatever lengths and angles the basis vectors have, the shear \(A\) is not an isometry.

The groups could also be modelled in Cartesian coordinates, with orthogonal linear parts and arbitrary full-rank lattices. Then \(P\) would be a real invertible matrix that carries one lattice onto the other. Written in bases of the two lattices, it would be an integer matrix with integer inverse.
